import Mathlib

/-!
# Site disorder in a partly ordered B2 compound

A binary compound of atoms A and B has the B2 structure, with two sublattices α and β that have equal numbers of sites. Each site holds one atom, A or B, and the occupations of different sites are statistically independent. The mean atomic fraction of A is xc. The probabilities that a site holds an A atom are pa on α and pb on β, and the long-range order parameter is sord = pa − pb. The occupation number of a site is 1 for A and 0 for B, so its variance is pa · (1 − pa) on α and pb · (1 − pb) on β. The mean of these two variances is the disorder factor. For xc ≤ 1/2 the largest possible order parameter is 2 · xc.
-/

open Real

namespace SiteDisorderInAPartlyOrdered

/-- If the A occupancies of the two sublattices are xc + sord/2 and xc − sord/2, the disorder factor equals xc · (1 − xc) − sord²/4. -/
theorem disorder_factor_from_composition_and_order (xc sord pa pb : ℝ) (epa : pa = xc + sord / 2) (epb : pb = xc - sord / 2) :
    (pa * (1 - pa) + pb * (1 - pb)) / 2 = xc * (1 - xc) - sord ^ 2 / 4 := by
  subst epb epa
  ring

/-- For an order parameter of 2 · xc, the disorder factor in the form xc · (1 − xc) − sord²/4 equals xc · (1 − 2 · xc). -/
theorem disorder_factor_at_order_twice_composition (xc : ℝ) :
    xc * (1 - xc) - (2 * xc) ^ 2 / 4 = xc * (1 - 2 * xc) := by
  ring

end SiteDisorderInAPartlyOrdered
